import Mathlib

/-!
# Oxygen level and relaxation time of a Czochralski silicon melt

A well-mixed Czochralski silicon melt of volume vm gains oxygen from the silica crucible and loses it through the free surface and to the crystal (equal densities, segregation coefficient kseg), which consumes melt volume at rate qq. With concentration C in units of the silica equilibrium value, d(vm·C)/dt = aa(1 − C) − bb·C − kseg·qq·C. Here aa and bb are transfer coefficient times area for wall and surface; a1 is aa before a rise in the wall coefficient; Ck is the quasi-steady level. For kseg = 1 this level is cq and the relaxation time is τ = vm/(aa + bb).

For a flat-bottomed cylindrical crucible of radius rr, hh is the melt depth, uu = −d(hh)/dt, kk the wall coefficient, bs the surface coefficient times the uncovered fraction of the surface, and kap = (aa + bb)/(π·rr²).
-/

open Real

namespace OxygenLevelAndRelaxationTimeOf

/-- In a cylindrical crucible the relaxation time τ = hh/kap equals rr/(2·kk) · hh/(hh + H*), with the crossover depth H* = (kk + bs)·rr/(2·kk). -/
theorem cylinder_relaxation_time_in_terms_of_crossover_depth (hh kk bs rr kap : ℝ) (hhh : 0 < hh) (hkk : 0 < kk) (hbs : 0 < bs) (hrr : 0 < rr)
    (ekap : kap = kk * (1 + 2 * hh / rr) + bs) :
    hh / kap = rr / (2 * kk) * hh / (hh + (kk + bs) * rr / (2 * kk)) := by
  subst ekap
  field_simp
  ring

/-- For kseg = 1, the rate of change of concentration, evaluated with the new wall exchange aa at the old level C₁ = a1/(a1 + bb), equals (C₂ − C₁)/τ₂. Here C₂ = aa/(aa + bb) is the new level and τ₂ = vm/(aa + bb) the new relaxation time. -/
theorem rate_at_old_level_eq_level_gap_over_relaxation_time (aa bb a1 vm : ℝ) (haa : 0 < aa) (hbb : 0 < bb) (ha1 : 0 < a1) (hvm : 0 < vm) :
    (aa - (aa + bb) * a1 / (a1 + bb)) / vm = (aa / (aa + bb) - a1 / (a1 + bb)) * (aa + bb) / vm := by
  field_simp

/-- The level Ck = aa/(aa + bb − (1 − kseg)·qq), with nonzero denominator, satisfies the oxygen balance with dC/dt = 0, whose left side is then −qq·Ck. -/
theorem quasi_steady_level_with_segregation_satisfies_balance (aa bb qq kseg Ck : ℝ) (haa : 0 < aa) (hbb : 0 < bb) (hqq : 0 < qq) (hkseg : 0 < kseg)
    (hne : aa + bb - (1 - kseg) * qq ≠ 0) (eCk : Ck = aa / (aa + bb - (1 - kseg) * qq)) :
    (-qq) * Ck = aa * (1 - Ck) - bb * Ck - kseg * qq * Ck := by
  subst eCk
  grind

/-- For a cylindrical melt whose depth falls at speed uu, the slow-drift expression for the relative lag, τ·uu·(d cq/d hh)/cq with τ = hh/kap, equals the product of three ratios. These are the consumption parameter uu/kap, the side wall's share (2·kk·hh/rr)/kap of the total exchange, and the ratio bs/(kk·(1 + 2·hh/rr)) of surface to wall exchange. -/
theorem relative_drift_lag_from_falling_melt_depth (hh kk bs rr uu kap cq : ℝ) (hhh : 0 < hh) (hkk : 0 < kk) (hbs : 0 < bs) (hrr : 0 < rr)
    (huu : 0 < uu) (ekap : kap = kk * (1 + 2 * hh / rr) + bs)
    (ecq : cq = kk * (1 + 2 * hh / rr) / kap) :
    hh / kap * uu * deriv (fun hh ↦ kk * (1 + 2 * hh / rr) / (kk * (1 + 2 * hh / rr) + bs)) hh / cq = uu / kap * (2 * kk * hh / rr / kap) * (bs / (kk * (1 + 2 * hh / rr))) := by
  subst ecq ekap
  have hder : HasDerivAt (fun hh ↦ kk * (1 + 2 * hh / rr) / (kk * (1 + 2 * hh / rr) + bs)) _ hh :=
    (((((hasDerivAt_id' _).const_mul 2).div_const rr).const_add 1).const_mul kk).fun_div ((((((hasDerivAt_id' _).const_mul 2).div_const rr).const_add 1).const_mul kk).add_const bs) (by positivity)
  rw [hder.deriv]
  field_simp
  ring

end OxygenLevelAndRelaxationTimeOf
